import Mathlib

/-!
# Undercut and foot recess in isotropic etching under a mask

A film of thickness hs lies on a stop layer and is covered on one side of a straight edge by a thin mask. Every exposed film surface recedes along its normal at the same constant rate rs, while the mask and the stop layer do not etch. The etch lasts for the time (1 + ds)·hs/rs, where hs/rs is the time to clear the film in the opening and ds is the overetch fraction. Measured horizontally from the mask edge, the film has then receded by the undercut hs·(1 + ds) at the mask and by the foot recess hs·√(ds·(2 + ds)) at the stop layer. The factor rs/hs is the rate at which the overetch fraction grows with time.
-/

open Real

namespace UndercutAndFootRecessInIsotropic

/-- The square of the undercut at the mask minus the square of the foot recess at the stop layer equals the square of the film thickness. -/
theorem undercut_sq_sub_foot_recess_sq_eq_thickness_sq (hs ds : ℝ) (hhs : 0 < hs) (hds : 0 < ds) :
    (hs * (1 + ds)) ^ 2 - (hs * √(ds * (2 + ds))) ^ 2 = hs ^ 2 := by
  field_simp
  rw [Real.sq_sqrt (by positivity)]
  ring

/-- The derivative of the foot recess with respect to the overetch fraction, times rs/hs, gives the speed of the foot along the stop layer as rs·(1 + ds)/√(ds·(2 + ds)). -/
theorem foot_speed_along_stop_layer (hs ds rs : ℝ) (hhs : 0 < hs) (hds : 0 < ds) (hrs : 0 < rs) :
    rs / hs * deriv (fun ds ↦ hs * √(ds * (2 + ds))) ds = rs * (1 + ds) / √(ds * (2 + ds)) := by
  have hder : HasDerivAt (fun ds ↦ hs * √(ds * (2 + ds))) _ ds :=
    (((hasDerivAt_id' _).fun_mul ((hasDerivAt_id' _).const_add 2)).sqrt (by positivity)).const_mul hs
  rw [hder.deriv]
  field_simp
  ring

end UndercutAndFootRecessInIsotropic
